import Mathlib

/-!
# Gated perimeter and current of a forksheet transistor at fixed active span

A forksheet replaces the gap yS between n and p gate-all-around nanosheet stacks (the reference) with a dielectric wall of thickness yt. With outer edges fixed, the sheets extend to the wall and lose one gated side face. Unless stated otherwise, sheets are rectangular and the wall is centred.

yT is the sheet thickness and yWn the reference n-sheet width (in forksheet_perimeter_per_area, the forksheet width). yPn and yPp are the reference gated perimeters per n and p sheet. yD = yS−yt is the freed span, and yG = yD−yT the perimeter change per sheet. Shifting the wall by δ towards the p device makes the changes yG+2δ (n) and yG−2δ (p). Rounding the free corners to radius r makes the break-even freed span yT−(4−π)r. In the gradual-channel model, current is proportional to the mobility-weighted perimeter; yrho is the n device's side-face to horizontal-face mobility ratio.
-/

open Real

namespace GatedPerimeterAndCurrentOfA

/-- With a centred wall, the n sheet widens by (yS − yt)/2 and loses one gated side face. Its gated perimeter changes by the fraction (yS − yt − yT)/(2(yWn + yT)) of the reference value. -/
theorem relative_perimeter_change_centred_wall (yS yt yT yWn : ℝ) (hyS : 0 < yS) (hyt : 0 < yt) (hyT : 0 < yT) (hyWn : 0 < yWn) :
    (2 * (yWn + (yS - yt) / 2) + yT) / (2 * yWn + 2 * yT) - 1 = (yS - yt - yT) / (2 * (yWn + yT)) := by
  field_simp
  ring

/-- A rectangular sheet of width yWn and thickness yT, gated on all four faces, has a gated perimeter per unit cross-sectional area of 2/yT + 2/yWn. -/
theorem gate_all_around_perimeter_per_area (yT yWn : ℝ) (hyT : 0 < yT) (hyWn : 0 < yWn) :
    (2 * yWn + 2 * yT) / (yWn * yT) = 2 / yT + 2 / yWn := by
  field_simp

/-- A rectangular sheet gated on its top, its bottom and one side face has a gated perimeter per unit cross-sectional area of 2/yT + 1/yWn. Here yWn is the width of the forksheet sheet itself. -/
theorem forksheet_perimeter_per_area (yT yWn : ℝ) (hyT : 0 < yT) (hyWn : 0 < yWn) :
    (2 * yWn + yT) / (yWn * yT) = 2 / yT + 1 / yWn := by
  field_simp

/-- When the n and p sheets each gain the same gated perimeter yG > 0, the deviation of their perimeter ratio from one is multiplied by yPp/(yPp + yG). -/
theorem equal_gain_rescales_perimeter_ratio_deviation (yG yPn yPp : ℝ) (hyG : 0 < yG) (hyPn : 0 < yPn) (hyPp : 0 < yPp) :
    (yPn + yG) / (yPp + yG) - 1 = (yPn / yPp - 1) * yPp / (yPp + yG) := by
  field_simp
  ring

/-- For yG > 0 and the wall offset δ given by 2δ = yG(yPn − yPp)/(yPn + yPp), the relative perimeter gain (yG + 2δ)/yPn of the n sheet equals 2yG/(yPn + yPp). -/
theorem n_relative_gain_at_ratio_preserving_offset (yG yPn yPp : ℝ) (hyG : 0 < yG) (hyPn : 0 < yPn) (hyPp : 0 < yPp) :
    (yG + yG * (yPn - yPp) / (yPn + yPp)) / yPn = 2 * yG / (yPn + yPp) := by
  field_simp
  ring

/-- For yG > 0 and the wall offset δ given by 2δ = yG(yPn − yPp)/(yPn + yPp), the relative perimeter gain (yG − 2δ)/yPp of the p sheet also equals 2yG/(yPn + yPp). -/
theorem p_relative_gain_at_ratio_preserving_offset (yG yPn yPp : ℝ) (hyG : 0 < yG) (hyPn : 0 < yPn) (hyPp : 0 < yPp) :
    (yG - yG * (yPn - yPp) / (yPn + yPp)) / yPp = 2 * yG / (yPn + yPp) := by
  field_simp
  ring

/-- At the corner radius r = yT/2, the break-even freed span yT − (4 − π)r equals (π/2 − 1)yT. -/
theorem break_even_freed_span_at_half_thickness_radius (yT : ℝ) (hyT : 0 < yT) :
    yT - (4 - π) * (yT / 2) = (π / 2 - 1) * yT := by
  ring

/-- For a centred wall, the relative current change (yD − yrho·yT)/(2(yWn + yrho·yT)) of the n device has the derivative −yT(yWn + yD)/(2(yWn + yrho·yT)²) with respect to the mobility ratio yrho. -/
theorem relative_current_change_derivative_in_mobility_ratio (yT yWn yrho yD : ℝ) (hyT : 0 < yT) (hyWn : 0 < yWn) (hyrho : 0 < yrho) (hyD : 0 < yD) :
    deriv (fun yrho ↦ (yD - yrho * yT) / (2 * (yWn + yrho * yT))) yrho = (-yT) * (yWn + yD) / (2 * (yWn + yrho * yT) ^ 2) := by
  have hder : HasDerivAt (fun yrho ↦ (yD - yrho * yT) / (2 * (yWn + yrho * yT))) _ yrho :=
    (((hasDerivAt_id' _).mul_const yT).const_sub yD).fun_div ((((hasDerivAt_id' _).mul_const yT).const_add yWn).const_mul 2) (by positivity)
  rw [hder.deriv]
  field_simp
  ring

end GatedPerimeterAndCurrentOfA
